import Mathlib

/-!
# Nuclear relaxation in a spin-1/2 chain: transition rates, Luttinger propagator and umklapp flow

A nucleus relaxes through its coupling to a gapless spin-1/2 chain, treated as a Luttinger liquid. The nuclear spin quantum number is `spin`, and `M` is the magnetic quantum number. At negligible nuclear frequency, the golden-rule rates from M to M±1 are W₀[spin(spin+1) − M(M±1)], with one constant W₀.

`K` is the Luttinger parameter. The zero-temperature propagator G of the boson field obeys −∇²G = πKδ, with δ a point source in the plane of position and velocity times imaginary time. `x` is the radial distance in this plane.

For the Heisenberg chain in zero field, the umklapp term has scaling dimension 2+λ and is assumed to follow the Kosterlitz–Thouless separatrix, dλ/dℓ = −λ². Here ℓ, written `ell`, is the logarithm of the factor by which the short-distance cutoff is raised, and `lam` is the initial value λ₀.
-/

open Real

namespace NuclearRelaxationInASpinChain

/-- For a nuclear spin in level M, the upward transition rate minus the downward one, in units of W₀, equals −2M. -/
theorem up_rate_factor_sub_down_rate_factor (spin M : ℝ) (hspin : 0 < spin) :
    spin * (spin + 1) - M * (M + 1) - (spin * (spin + 1) - M * (M - 1)) = (-2) * M := by
  ring

/-- For λ₀ > 0 and ℓ > 0, the running coupling λ(ℓ) = λ₀/(1 + λ₀ℓ) satisfies dλ/dℓ = −λ². -/
theorem running_umklapp_coupling_solves_flow_equation (lam ell : ℝ) (hlam : 0 < lam) (hell : 0 < ell) :
    deriv (fun ell ↦ lam / (1 + lam * ell)) ell = -(lam / (1 + lam * ell)) ^ 2 := by
  have hder : HasDerivAt (fun ell ↦ lam / (1 + lam * ell)) _ ell :=
    (hasDerivAt_const _ lam).fun_div (((hasDerivAt_id' _).const_mul lam).const_add 1) (by positivity)
  rw [hder.deriv]
  field_simp
  ring

end NuclearRelaxationInASpinChain
